import Mathlib

/-!
# Landau–Pekar model: free energy of an electron in a polar liquid

An electron with normalised wavefunction ψ and density n = |ψ|² polarises a homogeneous, linear dielectric liquid; atomic units are used. The slow polarisation is classical and static and responds to n. Its response parameter is q = 1/ε∞ − 1/ε₀ > 0, where ε∞ and ε₀ are the optical and static relative permittivities.

Pf and Df are corresponding Cartesian components, at one point, of the slow polarisation and of the electron's displacement field. They contribute −Pf·Df (interaction) and 2π·Pf²/q (cost of polarising) to the free energy density.

Tk = ½∫|∇ψ|² d³r is the kinetic energy, and Jc = ∬ n(r)n(r′)/|r − r′| d³r d³r′ is the Coulomb integral, without a factor ½. With the polarisation in equilibrium, the scaled wavefunction λ^(3/2)·ψ(λr) has free energy G(λ) = λ²·Tk − λ·q·Jc/2.
-/

open Real

namespace LandauPekarModelFreeEnergyOf

/-- For q > 0, the interaction and polarising terms of the free energy density add up to −q·Df²/(8π) plus 2π/q times the squared deviation of Pf from its equilibrium value q·Df/(4π). -/
theorem polarisation_free_energy_density_complete_square (q Pf Df : ℝ) (hq : 0 < q) :
    (-Pf) * Df + 2 * π * Pf ^ 2 / q = (-q) * Df ^ 2 / (8 * π) + 2 * π / q * (Pf - q * Df / (4 * π)) ^ 2 := by
  field_simp
  ring

/-- For positive Tk, Jc and q, the free energy G(λ) of the scaled wavefunction, evaluated at λ = q·Jc/(4·Tk), equals −q²·Jc²/(16·Tk). -/
theorem free_energy_at_optimal_scale (Tk Jc q : ℝ) (hTk : 0 < Tk) (hJc : 0 < Jc) (hq : 0 < q) :
    (q * Jc / (4 * Tk)) ^ 2 * Tk - q * Jc / (4 * Tk) * q * Jc / 2 = (-q ^ 2) * Jc ^ 2 / (16 * Tk) := by
  field_simp
  ring

end LandauPekarModelFreeEnergyOf
